import Mathlib

/-!
# Solder joints under thermal expansion mismatch: neutral point, joint energy and power cycling

A component (expansion coefficient aa, uniform temperature Ta) is soldered to a board (ab, Tb), stress-free at Tr. Both stay flat; joints are linear shear springs with stiffnesses k1, k2, k3.

For two joints at 0 and Dd, CJs is their summed compliance and xns their stiffness-weighted centroid.

For three joints between stiff bodies, (xc, yc) is that centroid, Jmom the stiffness-weighted sum of squared distances from it, and Wone, Wtwo, Wthree the joint energies; de is the board's free thermal strain minus the component's, (tx, ty) their relative translation, om their small relative rotation about the centroid.

In a power cycle, power is alternately on and off for tps each. The board has thermal time constant taus; Amp is power times board-to-ambient thermal resistance, qs = exp(−tps/taus), and theat is the board's temperature above ambient at time tt after switch-on.
-/

open Real

namespace SolderJointsUnderThermalExpansionMismatch

/-- For two joints at 0 and Dd, the expression Dd/(k1·CJs) for the neutral point, where component and board have the same displacement, equals the stiffness-weighted centroid k2·Dd/(k1 + k2). -/
theorem neutral_point_eq_stiffness_weighted_centroid (k1 k2 Dd CJs xns : ℝ) (hk1 : 0 < k1) (hk2 : 0 < k2) (hDd : 0 < Dd)
    (eCJs : CJs = 1 / k1 + 1 / k2) (exns : xns = k2 * Dd / (k1 + k2)) :
    Dd / (k1 * CJs) = xns := by
  subst exns eCJs
  field_simp
  ring

/-- The board's free thermal strain minus the component's equals a term from the difference in expansion coefficients, (ab − aa)(Tb − Tr), minus a term from the difference in temperature, aa(Ta − Tb). -/
theorem mismatch_splits_into_coefficient_and_temperature_terms (aa ab Ta Tb Tr : ℝ) (haa : 0 < aa) (hab : 0 < ab) (hTa : 0 < Ta) (hTb : 0 < Tb)
    (hTr : 0 < Tr) :
    ab * (Tb - Tr) - aa * (Ta - Tr) = (ab - aa) * (Tb - Tr) - aa * (Ta - Tb) := by
  ring

/-- For three joints at (0, 0), (4, 0) and (1, 3), with dilation and rotation taken about their stiffness-weighted centroid, the total joint energy is (de² + om²)·Jmom/2 + (tx² + ty²)(k1 + k2 + k3)/2. It has no cross terms between mismatch, rotation and translation. -/
theorem three_joint_energy_has_no_cross_terms (k1 k2 k3 de om tx ty xc yc Jmom Wone Wthree Wtwo : ℝ) (hk1 : 0 < k1) (hk2 : 0 < k2)
    (hk3 : 0 < k3) (exc : xc = (4 * k2 + k3) / (k1 + k2 + k3))
    (eyc : yc = 3 * k3 / (k1 + k2 + k3))
    (eJmom : Jmom = k1 * (xc ^ 2 + yc ^ 2) + k2 * ((4 - xc) ^ 2 + yc ^ 2) + k3 * ((1 - xc) ^ 2 + (3 - yc) ^ 2))
    (eWone : Wone = k1 * ((de * (0 - xc) + tx - om * (0 - yc)) ^ 2 + (de * (0 - yc) + ty + om * (0 - xc)) ^ 2) / 2)
    (eWthree : Wthree = k3 * ((de * (1 - xc) + tx - om * (3 - yc)) ^ 2 + (de * (3 - yc) + ty + om * (1 - xc)) ^ 2) / 2)
    (eWtwo : Wtwo = k2 * ((de * (4 - xc) + tx - om * (0 - yc)) ^ 2 + (de * (0 - yc) + ty + om * (4 - xc)) ^ 2) / 2) :
    Wone + Wtwo + Wthree = (de ^ 2 + om ^ 2) * Jmom / 2 + (tx ^ 2 + ty ^ 2) * (k1 + k2 + k3) / 2 := by
  subst eWtwo eWthree eWone eJmom eyc exc
  field_simp
  ring

/-- The exponential heating curve theat that starts at qs·Amp/(1 + qs) and relaxes toward Amp satisfies the board's heat balance with the power on: taus times its derivative with respect to tt equals Amp − theat. -/
theorem heating_curve_satisfies_board_heat_balance (tt tps taus Amp qs theat : ℝ) (htt : 0 < tt) (htps : 0 < tps) (htaus : 0 < taus)
    (hAmp : 0 < Amp) (eqs : qs = exp ((-tps) / taus))
    (etheat : theat = Amp + (qs * Amp / (1 + qs) - Amp) * exp ((-tt) / taus)) :
    taus * deriv (fun tt ↦ Amp + (exp ((-tps) / taus) * Amp / (1 + exp ((-tps) / taus)) - Amp) * exp ((-tt) / taus)) tt = Amp - theat := by
  subst etheat eqs
  have hder : HasDerivAt (fun tt ↦ Amp + (exp ((-tps) / taus) * Amp / (1 + exp ((-tps) / taus)) - Amp) * exp ((-tt) / taus)) _ tt :=
    (((hasDerivAt_id' _).fun_neg.div_const taus).exp.const_mul (exp ((-tps) / taus) * Amp / (1 + exp ((-tps) / taus)) - Amp)).const_add Amp
  rw [hder.deriv]
  field_simp
  ring

/-- The heating curve that starts at qs·Amp/(1 + qs) above ambient reaches Amp/(1 + qs) above ambient after the heating time tps. -/
theorem board_temperature_rise_at_end_of_heating (tps taus Amp qs : ℝ) (htps : 0 < tps) (htaus : 0 < taus) (hAmp : 0 < Amp)
    (eqs : qs = exp ((-tps) / taus)) :
    Amp + (exp ((-tps) / taus) * Amp / (1 + exp ((-tps) / taus)) - Amp) * exp ((-tps) / taus) = Amp / (1 + qs) := by
  subst eqs
  field_simp
  ring

end SolderJointsUnderThermalExpansionMismatch
